import Mathlib

/-!
# Thomas–Fermi screening function of a neutral atom: an identity for the energy integrals and the derivatives of a trial function

In the Thomas–Fermi model of a neutral atom with nuclear charge Ze, such as tin, the electrons form a spherical cloud, locally a nonrelativistic zero-temperature Fermi gas, with classical electrostatic repulsion. An electron's potential energy at radius r is −Ze²χ(x)/(4πε₀r). Here x = r/b, with b = ½(3π/4)^(2/3)·a₀·Z^(−1/3) and a₀ the Bohr radius. The screening function χ is positive and decreasing and obeys χ″ = χ^(3/2)/√x, χ(0) = 1, χ(∞) = 0; primes denote derivatives with respect to x.

In the first theorem, f stands for χ and p for −χ′, the magnitude of the slope, so along a solution df/dx = −p and dp/dx = −f^(3/2)/√x.

The other theorems concern the trial screening function φ(x) = (1 + g√x)·exp(−g√x), used for variational bounds on the binding energy. Here g > 0 is its free parameter, ph1 is φ′ and ph2 is φ″.
-/

open Real

namespace ThomasFermiScreeningFunctionOfA

/-- For positive x, f and p, the total x-derivative of x·p² − (4/5)·√x·f^(5/2), formed by the chain rule with df/dx = −p and dp/dx = −f^(3/2)/√x from the Thomas–Fermi equation, equals p² − (2/5)·f^(5/2)/√x. -/
theorem derivative_identity_along_thomas_fermi_equation (x f p : ℝ) (hx : 0 < x) (hf : 0 < f) (hp : 0 < p) :
    deriv (fun x ↦ x * p ^ 2 - 4 / 5 * √x * (√f) ^ 5) x - p * deriv (fun f ↦ x * p ^ 2 - 4 / 5 * √x * (√f) ^ 5) f - (√f) ^ 3 / √x * deriv (fun p ↦ x * p ^ 2 - 4 / 5 * √x * (√f) ^ 5) p = p ^ 2 - 2 / 5 * (√f) ^ 5 / √x := by
  have hder1 : HasDerivAt (fun x ↦ x * p ^ 2 - 4 / 5 * √x * (√f) ^ 5) _ x :=
    ((hasDerivAt_id' _).mul_const (p ^ 2)).fun_sub ((((hasDerivAt_id' _).sqrt (by positivity)).const_mul (4 / 5)).mul_const ((√f) ^ 5))
  have hder2 : HasDerivAt (fun f ↦ x * p ^ 2 - 4 / 5 * √x * (√f) ^ 5) _ f :=
    ((((hasDerivAt_id' _).sqrt (by positivity)).fun_pow 5).const_mul (4 / 5 * √x)).const_sub (x * p ^ 2)
  have hder3 : HasDerivAt (fun p ↦ x * p ^ 2 - 4 / 5 * √x * (√f) ^ 5) _ p :=
    (((hasDerivAt_id' _).fun_pow 2).const_mul x).sub_const (4 / 5 * √x * (√f) ^ 5)
  rw [hder1.deriv, hder2.deriv, hder3.deriv]
  field_simp
  rw [Real.sq_sqrt (by positivity)]
  ring

/-- For x > 0 and g > 0, the trial screening function (1 + g√x)·exp(−g√x) has the slope φ′ = −(g²/2)·exp(−g√x). -/
theorem trial_screening_function_first_derivative (x g ph1 : ℝ) (hx : 0 < x) (hg : 0 < g) (eph1 : ph1 = (-g ^ 2) / 2 * exp ((-g) * √x)) :
    deriv (fun x ↦ (1 + g * √x) * exp ((-g) * √x)) x = ph1 := by
  subst eph1
  have hder : HasDerivAt (fun x ↦ (1 + g * √x) * exp ((-g) * √x)) _ x :=
    ((((hasDerivAt_id' _).sqrt (by positivity)).const_mul g).const_add 1).fun_mul (((hasDerivAt_id' _).sqrt (by positivity)).const_mul (-g)).exp
  rw [hder.deriv]
  field_simp
  ring

/-- For x > 0 and g > 0, the slope −(g²/2)·exp(−g√x) of the trial screening function has the x-derivative φ″ = g³·exp(−g√x)/(4√x). -/
theorem trial_screening_function_second_derivative (x g ph2 : ℝ) (hx : 0 < x) (hg : 0 < g) (eph2 : ph2 = g ^ 3 / 4 * exp ((-g) * √x) / √x) :
    deriv (fun x ↦ (-g ^ 2) / 2 * exp ((-g) * √x)) x = ph2 := by
  subst eph2
  have hder : HasDerivAt (fun x ↦ (-g ^ 2) / 2 * exp ((-g) * √x)) _ x :=
    (((hasDerivAt_id' _).sqrt (by positivity)).const_mul (-g)).exp.const_mul ((-g ^ 2) / 2)
  rw [hder.deriv]
  ring

end ThomasFermiScreeningFunctionOfA
